import Mathlib

/-!
# Domain wall in a dimerised atom chain

A chain of atoms has one orbital per atom, zero on-site energy and nearest-neighbour hopping that alternates between strong and weak bonds. Electrons do not interact. At a domain wall the alternation reverses.

Five atoms: the Hamiltonian elements along the chain are −ps, −qs, −qs, −ps, so two weak bonds meet at the central atom. The levels are 0, ±ps and ±Ssym.

Six atoms: the bonds alternate, with strong ones at both ends, and the weak hopping is set to zero. The energy of a mirror-antisymmetric state is −y times the strong hopping strength.

Long wire: X is the position along the wire measured from the wall centre, and v is ħ times the Fermi velocity. The dimerisation, as an energy, is Δ(X) = (v/w) tanh(X/w), where the length w sets the wall's width and v/w is half the bulk gap.
-/

open Real

namespace DomainWallInADimerisedAtom

/-- On an end atom of the five-atom chain, the densities of the two negative levels add up, per spin, to half of one minus the density of the zero level. -/
theorem end_atom_filled_density_eq_half_one_sub_zero_level_density (ps qs Ssym : ℝ) (hps : 0 < ps) (hqs : 0 < qs) (eSsym : Ssym = √(ps ^ 2 + 2 * qs ^ 2)) :
    1 / 4 + ps ^ 2 / (4 * Ssym ^ 2) = (1 - qs ^ 2 / Ssym ^ 2) / 2 := by
  subst eSsym
  field_simp
  rw [Real.sq_sqrt (by positivity)]
  ring

/-- With the weak hopping set to zero, the cubic polynomial for the mirror-antisymmetric levels of the six-atom chain factorises into (y − 1)(y + 1)². -/
theorem six_atom_cubic_factorises_at_zero_weak_hopping (y : ℝ) (hy : 0 < y) :
    y ^ 3 + y ^ 2 - y - 1 = (y - 1) * (y + 1) ^ 2 := by
  ring

/-- At X > 0, the envelope f(X) = 1/cosh(X/w) satisfies the zero-energy equation v f′(X) = −Δ(X) f(X) of the smooth wall. -/
theorem sech_envelope_satisfies_zero_energy_equation (X w v : ℝ) (hX : 0 < X) (hw : 0 < w) (hv : 0 < v) :
    v * deriv (fun X ↦ 1 / cosh (X / w)) X = (-(v / w)) * tanh (X / w) / cosh (X / w) := by
  have hder : HasDerivAt (fun X ↦ 1 / cosh (X / w)) _ X :=
    (hasDerivAt_const _ 1).fun_div ((hasDerivAt_id' _).div_const w).cosh (by positivity)
  rw [hder.deriv]
  simp only [Real.sinh_eq, Real.cosh_eq, Real.tanh_eq_sinh_div_cosh]
  field_simp
  ring

end DomainWallInADimerisedAtom
